import Mathlib

/-!
# Stretching energy and aspect ratio of a water bubble under graphene

An incompressible water pocket of volume VV, height hh and base radius RR lies between a rigid substrate and an elastic graphene membrane (two-dimensional Young's modulus YY, Poisson ratio nu); slopes are small. gf, gs, gliq are the film, substrate and liquid surface energies, gfs the film–substrate interface energy, cf, cs0 the contact-angle cosines on film and substrate, GG the net adhesion per area. The stretching energy is Uel = cc·YY·hh⁴/RR², and VV = bb·π·hh·RR² defines the shape factor bb. For a parabolic cap with anchored rim, um is the radial displacement at radius r, s its dimensionless amplitude, et = um/r the hoop strain; cofs is the coefficient cc at amplitude s, cmin its minimum. Sliding adds a displacement q·hh²·r/RR² inside and q·hh²/r outside. The formulas for the stretching coefficients and the equilibrium condition (hh/RR)⁴ = π·GG/(5·cc·YY) are taken as given.
-/

open Real

namespace StretchingEnergyAndAspectRatioOf

/-- With the film–liquid and substrate–liquid energies given by Young's relation, their sum minus the film–substrate energy equals the dry work of adhesion gf + gs − gfs minus gliq·(cf + cs0). -/
theorem net_adhesion_eq_dry_adhesion_sub_wetting_term (gf gs gfs gliq cf cs0 : ℝ) (hgf : 0 < gf) (hgs : 0 < gs) (hgfs : 0 < gfs)
    (hgliq : 0 < gliq) (hcf : 0 < cf) (hcs0 : 0 < cs0) :
    gf - gliq * cf + (gs - gliq * cs0) - gfs = gf + gs - gfs - gliq * (cf + cs0) := by
  ring

/-- The radial displacement um = s·(hh²/RR)·(r/RR)·(1 − r²/RR²) gives the hoop strain (hh/RR)²·s·(1 − r²/RR²). -/
theorem hoop_strain_of_radial_mode (r hh RR s um et : ℝ) (hr : 0 < r) (hhh : 0 < hh) (hRR : 0 < RR)
    (eum : um = s * hh ^ 2 / RR * (r / RR) * (1 - r ^ 2 / RR ^ 2)) (eet : et = um / r) :
    et = (hh / RR) ^ 2 * s * (1 - r ^ 2 / RR ^ 2) := by
  subst eet eum
  field_simp

/-- The stretching coefficient of the anchored parabolic cap at amplitude s equals cmin = π(7 − nu)/(24(1 − nu)) plus 2π(s − (3 − nu)/4)²/(3(1 − nu²)). -/
theorem anchored_stretching_coefficient_completed_square (s nu cmin cofs : ℝ) (hnu : 0 < nu) (hne : 24 * (1 - nu) ≠ 0)
    (hne1 : 3 * (1 - nu ^ 2) ≠ 0) (ecmin : cmin = π * (7 - nu) / (24 * (1 - nu)))
    (ecofs : cofs = 2 * π * (s ^ 2 - (3 - nu) * s / 2 + 1) / (3 * (1 - nu ^ 2))) :
    cofs = 2 * π * (s - (3 - nu) / 4) ^ 2 / (3 * (1 - nu ^ 2)) + cmin := by
  subst ecofs ecmin
  grind

/-- Eliminating the height through the parabolic cap's volume VV = π·hh·RR²/2 turns the stretching energy into 16·cc·YY·VV⁴/(π⁴·RR¹⁰). -/
theorem parabolic_cap_stretching_energy_in_terms_of_volume (RR YY VV cc : ℝ) (hRR : 0 < RR) (hYY : 0 < YY) (hVV : 0 < VV) (hcc : 0 < cc) :
    cc * YY * (VV / (1 / 2 * π * RR ^ 2)) ^ 4 / RR ^ 2 = 16 * cc * YY * VV ^ 4 / (π ^ 4 * RR ^ 10) := by
  ring

/-- For the anchored parabolic cap, the expression π·GG/(5·cmin·YY) for the fourth power of the equilibrium aspect ratio equals 24(1 − nu)·GG/(5(7 − nu)·YY). -/
theorem anchored_aspect_ratio_fourth_power_in_terms_of_poisson_ratio (YY GG nu cmin : ℝ) (hYY : 0 < YY) (hGG : 0 < GG) (hnu : 0 < nu)
    (hne : 24 * (1 - nu) ≠ 0) (hne1 : 5 * cmin * YY ≠ 0) (hne2 : 5 * (7 - nu) * YY ≠ 0)
    (ecmin : cmin = π * (7 - nu) / (24 * (1 - nu))) :
    π * GG / (5 * cmin * YY) = 24 * (1 - nu) * GG / (5 * (7 - nu) * YY) := by
  subst ecmin
  field_simp

/-- For a profile with shape factor bb, eliminating the height through the volume turns the stretching energy into cc·YY·VV⁴/(bb⁴·π⁴·RR¹⁰). -/
theorem general_shape_stretching_energy_in_terms_of_volume (RR YY VV cc bb Uel : ℝ) (hRR : 0 < RR) (hYY : 0 < YY) (hVV : 0 < VV) (hcc : 0 < cc)
    (hbb : 0 < bb) (eUel : Uel = cc * YY * (VV / (bb * π * RR ^ 2)) ^ 4 / RR ^ 2) :
    Uel = cc * YY * VV ^ 4 / (bb ^ 4 * π ^ 4 * RR ^ 10) := by
  subst eUel
  ring

/-- The stretching coefficient πn³/(16(2n − 1)) + π(1 + nu)n²/(32(1 − nu)) of the anchored profile 1 − (r/RR)ⁿ, evaluated at n = 2, equals the parabolic cap's cmin. -/
theorem power_law_coefficient_at_exponent_two_eq_parabolic (nu cmin : ℝ) (hnu : 0 < nu) (hne : 24 * (1 - nu) ≠ 0) (hne1 : 32 * (1 - nu) ≠ 0)
    (ecmin : cmin = π * (7 - nu) / (24 * (1 - nu))) :
    π * 2 ^ 3 / (16 * (2 * 2 - 1)) + π * (1 + nu) * 2 ^ 2 / (32 * (1 - nu)) = cmin := by
  subst ecmin
  grind

/-- Adding the sliding mode's inner contribution π(q² + q)/(1 − nu) and outer contribution πq²/(1 + nu) to cmin gives π/6 + 2π(q + (1 + nu)/4)²/(1 − nu²). -/
theorem sliding_stretching_coefficient_completed_square (q nu cmin : ℝ) (hnu : 0 < nu) (hne : 24 * (1 - nu) ≠ 0) (hne1 : 1 - nu ≠ 0)
    (hne2 : 1 - nu ^ 2 ≠ 0) (ecmin : cmin = π * (7 - nu) / (24 * (1 - nu))) :
    cmin + π * (q ^ 2 + q) / (1 - nu) + π * q ^ 2 / (1 + nu) = π / 6 + 2 * π * (q + (1 + nu) / 4) ^ 2 / (1 - nu ^ 2) := by
  subst ecmin
  field_simp
  ring

/-- The anchored parabolic cap's stretching coefficient cmin divided by the sliding value π/6 equals (7 − nu)/(4(1 − nu)). -/
theorem ratio_of_anchored_to_sliding_stretching_coefficient (nu cmin : ℝ) (hnu : 0 < nu) (hne : 24 * (1 - nu) ≠ 0) (hne1 : 4 * (1 - nu) ≠ 0)
    (ecmin : cmin = π * (7 - nu) / (24 * (1 - nu))) :
    cmin / (π / 6) = (7 - nu) / (4 * (1 - nu)) := by
  subst ecmin
  field_simp
  ring

end StretchingEnergyAndAspectRatioOf
